import Mathlib

/-!
# Coherent Two-Phase Equilibrium in a Layered Binary Alloy

Phases α (disordered fcc) and β (L1₀) of a closed Cu–Au model alloy form parallel coherent layers at fixed temperature, without external load. They share isotropic elastic constants and molar volume V; their stress-free molar energies are quadratic in the Au mole fraction, with the same second derivative 2a.

z is the fraction of sites in β, zs its stationary value, eps the in-plane misfit of β relative to α, and Y Young's modulus divided by one minus Poisson's ratio. A = V·Y·eps² is the coefficient in the molar elastic energy A·z(1 − z). The stress-free two-phase field runs from c₁ to c₂ = c₁ + D; u is the overall composition minus c₁. p is the α composition minus c₁, q the β composition minus c₂. In the strain energy, x is the in-plane strain of α; in the parabola difference, x is the composition and y the midpoint of the field.
-/

open Real

namespace CoherentTwoPhaseEquilibriumInA

/-- The elastic energy density of the layer stack has zero derivative with respect to the in-plane strain of the α layers when this strain equals z·eps. -/
theorem elastic_energy_stationary_at_strain_z_mul_eps (z Y eps : ℝ) (hz : 0 < z) (hY : 0 < Y) (heps : 0 < eps) :
    deriv (fun x ↦ Y * ((1 - z) * x ^ 2 + z * (x - eps) ^ 2)) (z * eps) = 0 := by
  have hder : HasDerivAt (fun x ↦ Y * ((1 - z) * x ^ 2 + z * (x - eps) ^ 2)) _ (z * eps) :=
    ((((hasDerivAt_id' _).fun_pow 2).const_mul (1 - z)).fun_add ((((hasDerivAt_id' _).sub_const eps).fun_pow 2).const_mul z)).const_mul Y
  rw [hder.deriv]
  ring

/-- When the α layers have the in-plane strain z·eps, the elastic energy density of the stack is Y·eps²·z(1 − z). -/
theorem elastic_energy_at_stationary_strain (z Y eps : ℝ) (hz : 0 < z) (hY : 0 < Y) (heps : 0 < eps) :
    Y * ((1 - z) * (z * eps) ^ 2 + z * (z * eps - eps) ^ 2) = Y * eps ^ 2 * z * (1 - z) := by
  ring

/-- The β parabola minus the α parabola, both taken at composition x, equals −2aD(x − y) and is thus linear in composition. -/
theorem parabola_difference_linear_in_composition (a D x y : ℝ) (ha : 0 < a) (hD : 0 < D) (hx : 0 < x) (hy : 0 < y) :
    a * (x - y - D / 2) ^ 2 - a * (x - y + D / 2) ^ 2 = (-2) * a * D * (x - y) := by
  ring

/-- The phase-weighted mean of the squared composition deviations p and q equals the square of their weighted mean plus z(1 − z) times the square of their difference. -/
theorem mean_square_composition_deviation_decomposition (z p q : ℝ) (hz : 0 < z) (hp : 0 < p) (hq : 0 < q) :
    (1 - z) * p ^ 2 + z * q ^ 2 = ((1 - z) * p + z * q) ^ 2 + z * (1 - z) * (q - p) ^ 2 := by
  ring

/-- For aD² ≠ A, the molar energy a(u − zD)² + Az(1 − z) has zero derivative with respect to the β fraction z at zs = (2aDu − A)/(2(aD² − A)). -/
theorem coherent_energy_stationary_at_beta_fraction (a D A u zs : ℝ) (ha : 0 < a) (hD : 0 < D) (hA : 0 < A) (hu : 0 < u)
    (hne : 2 * (a * D ^ 2 - A) ≠ 0) (ezs : zs = (2 * a * D * u - A) / (2 * (a * D ^ 2 - A))) :
    deriv (fun z ↦ a * (u - z * D) ^ 2 + A * z * (1 - z)) zs = 0 := by
  subst ezs
  have hder : HasDerivAt (fun z ↦ a * (u - z * D) ^ 2 + A * z * (1 - z)) _ ((2 * a * D * u - A) / (2 * (a * D ^ 2 - A))) :=
    (((((hasDerivAt_id' _).mul_const D).const_sub u).fun_pow 2).const_mul a).fun_add (((hasDerivAt_id' _).const_mul A).fun_mul ((hasDerivAt_id' _).const_sub 1))
  rw [hder.deriv]
  grind

/-- For aD² ≠ A, the formula for the stationary β fraction gives zero when the overall composition exceeds c₁ by A/(2aD). -/
theorem stationary_beta_fraction_zero_at_alpha_boundary (a D A : ℝ) (ha : 0 < a) (hD : 0 < D) (hA : 0 < A) (hne : 2 * (a * D ^ 2 - A) ≠ 0) :
    (2 * a * D * (A / (2 * a * D)) - A) / (2 * (a * D ^ 2 - A)) = 0 := by
  field_simp
  ring

end CoherentTwoPhaseEquilibriumInA
